import Mathlib

/-!
# Correlation factor of a bound dopant–vacancy pair in the diamond lattice

A dopant in an unstrained diamond lattice, such as phosphorus in germanium, moves by exchanging places with a vacancy on a nearest-neighbour site. The pair never dissociates, and all events are memoryless with constant rates. w is the rate of dopant–vacancy exchange. R is the total rate at which the vacancy moves round the six-membered rings to the other three nearest-neighbour sites of the dopant, each reached at rate R/3. cc is the mean cosine of the angle between successive dopant jumps, taken as −3w/(3w + 4R). fc is the correlation factor of the dopant jumps, equal to 1 for uncorrelated jumps and given by 2R/(2R + 3w).
-/

open Real

namespace CorrelationFactorOfABoundDopant

/-- With the mean cosine cc = −3w/(3w + 4R), the expression (1 + cc)/(1 − cc) equals the correlation factor 2R/(2R + 3w). -/
theorem correlation_factor_from_mean_cosine (w R cc fc : ℝ) (hw : 0 < w) (hR : 0 < R) (hne : 1 - cc ≠ 0)
    (ecc : cc = (-3) * w / (3 * w + 4 * R)) (efc : fc = 2 * R / (2 * R + 3 * w)) :
    (1 + cc) / (1 - cc) = fc := by
  subst efc ecc
  grind

/-- The total ring rate R is recovered from the correlation factor and the exchange rate as 3·fc·w/(2(1 − fc)). -/
theorem total_ring_rate_from_correlation_factor (w R fc : ℝ) (hw : 0 < w) (hR : 0 < R) (hne : 2 * (1 - fc) ≠ 0)
    (efc : fc = 2 * R / (2 * R + 3 * w)) :
    3 * fc * w / (2 * (1 - fc)) = R := by
  subst efc
  field_simp
  ring

/-- The expression fc·w/(2(1 − fc)) equals R/3, the rate of ring moves to a single site. -/
theorem ring_rate_to_one_site_from_correlation_factor (w R fc : ℝ) (hw : 0 < w) (hR : 0 < R) (hne : 2 * (1 - fc) ≠ 0)
    (efc : fc = 2 * R / (2 * R + 3 * w)) :
    fc * w / (2 * (1 - fc)) = R / 3 := by
  subst efc
  field_simp
  ring

end CorrelationFactorOfABoundDopant
